import Mathlib

/-!
# Fitting the electromigration threshold of a tin stripe from reversed-current readings

Electromigration makes one edge of a tin stripe recede. Above threshold, the recessions u1 and u2 in a fixed time, for current along +x and −x, are modelled as mm − dd and mm + dd. Here mm = aa·j − bb, j is the current density's magnitude, aa the electromigration slope, bb the back-stress offset and dd the thermal-force contribution. Without thermal force, the threshold current density is bb/aa.

Both polarities are read at nn current densities with mean jj; kk is the sum of their squared deviations from jj. Reading errors are independent, with standard deviation s0. The least-squares variances and covariance are taken as given: var(aa) = s0²/(2·kk), var(bb) = (s0²/2)(1/nn + jj²/kk), cov(aa, bb) = s0²·jj/(2·kk). The symbols da and db denote the partial derivatives of bb/aa with respect to aa and bb. All other variables in the theorems are assumed positive.
-/

open Real

namespace FittingTheElectromigrationThresholdOfA

/-- The summed squared misfit of the two readings at opposite polarities equals twice the squared deviation of their mean (u1 + u2)/2 from mm plus twice the squared deviation of their half-difference (u2 − u1)/2 from dd. -/
theorem pair_misfit_splits_into_mean_and_half_difference (u1 u2 mm dd : ℝ) (hu1 : 0 < u1) (hu2 : 0 < u2) (hmm : 0 < mm) (hdd : 0 < dd) :
    (u1 - mm + dd) ^ 2 + (u2 - mm - dd) ^ 2 = 2 * ((u1 + u2) / 2 - mm) ^ 2 + 2 * ((u2 - u1) / 2 - dd) ^ 2 := by
  ring

/-- With the given variances and covariance, the first-order variance da²·var(aa) + 2·da·db·cov(aa, bb) + db²·var(bb) of the threshold current density bb/aa equals s0²/(2·aa²) · (1/nn + (jj − bb/aa)²/kk). -/
theorem first_order_variance_of_threshold_current_density (aa bb jj kk nn s0 da db : ℝ) (haa : 0 < aa) (hbb : 0 < bb) (hjj : 0 < jj) (hkk : 0 < kk)
    (hnn : 0 < nn) (hs0 : 0 < s0) (eda : da = deriv (fun aa ↦ bb / aa) aa)
    (edb : db = deriv (fun bb ↦ bb / aa) bb) :
    da ^ 2 * s0 ^ 2 / (2 * kk) + da * db * jj * s0 ^ 2 / kk + db ^ 2 * s0 ^ 2 / 2 * (1 / nn + jj ^ 2 / kk) = s0 ^ 2 / (2 * aa ^ 2) * (1 / nn + (jj - bb / aa) ^ 2 / kk) := by
  subst edb eda
  have hder1 : HasDerivAt (fun aa ↦ bb / aa) _ aa :=
    (hasDerivAt_const _ bb).fun_div (hasDerivAt_id' _) (by positivity)
  have hder2 : HasDerivAt (fun bb ↦ bb / aa) _ bb :=
    (hasDerivAt_id' _).div_const aa
  rw [hder1.deriv, hder2.deriv]
  ring

end FittingTheElectromigrationThresholdOfA
